import Mathlib

/-!
# Gibbs energy of solid silicon with a gas of silicon fluorides

Pure solid silicon and an ideal gas mixture of SiF₂, SiF₃ and SiF₄ are held at fixed temperature T and pressure P. The amounts in moles are a0 for solid silicon and a2, a3, a4 for SiF₂, SiF₃, SiF₄; As is the total amount of gas. Energies are divided by RT: w0 is the molar free energy of the solid at T and P over RT, and w2, w3, w4 are gⱼ/(RT) + ln(P/P°), with gⱼ the molar standard free energy of the respective gas at the standard pressure P°. All these quantities are taken as positive. The changes in the amounts of the three gases are d2, d3, d4, of any sign, and Ds is their sum. The second-order form of the Gibbs energy over RT for these changes is d2²/a2 + d3²/a3 + d4²/a4 − Ds²/As.
-/

open Real

namespace GibbsEnergyOfSolidSiliconWith

/-- The derivative of the Gibbs energy over RT with respect to the amount of SiF₂, with the other three amounts held fixed, is w2 + ln(a2/As), the chemical potential of SiF₂ over RT. -/
theorem deriv_gibbs_energy_sif2_eq_chemical_potential (a0 a2 a3 a4 w0 w2 w3 w4 As : ℝ) (ha0 : 0 < a0) (ha2 : 0 < a2) (ha3 : 0 < a3)
    (ha4 : 0 < a4) (hw0 : 0 < w0) (hw2 : 0 < w2) (hw3 : 0 < w3) (hw4 : 0 < w4)
    (eAs : As = a2 + a3 + a4) :
    deriv (fun a2 ↦ a0 * w0 + a2 * (w2 + log (a2 / (a2 + a3 + a4))) + a3 * (w3 + log (a3 / (a2 + a3 + a4))) + a4 * (w4 + log (a4 / (a2 + a3 + a4)))) a2 = w2 + log (a2 / As) := by
  subst eAs
  have hder : HasDerivAt (fun a2 ↦ a0 * w0 + a2 * (w2 + log (a2 / (a2 + a3 + a4))) + a3 * (w3 + log (a3 / (a2 + a3 + a4))) + a4 * (w4 + log (a4 / (a2 + a3 + a4)))) _ a2 :=
    ((((hasDerivAt_id' _).fun_mul ((((hasDerivAt_id' _).fun_div (((hasDerivAt_id' _).add_const a3).add_const a4) (by positivity)).log (by positivity)).const_add w2)).const_add (a0 * w0)).fun_add (((((hasDerivAt_const _ a3).fun_div (((hasDerivAt_id' _).add_const a3).add_const a4) (by positivity)).log (by positivity)).const_add w3).const_mul a3)).fun_add (((((hasDerivAt_const _ a4).fun_div (((hasDerivAt_id' _).add_const a3).add_const a4) (by positivity)).log (by positivity)).const_add w4).const_mul a4)
  rw [hder.deriv]
  field_simp
  ring

/-- The second-order form of the Gibbs energy over RT equals a sum of squares weighted by the amounts of the gases. Each square is that of the difference between the relative change of one gas and the relative change of the total amount of gas. -/
theorem gibbs_curvature_eq_weighted_sum_of_squares (a2 a3 a4 d2 d3 d4 As Ds : ℝ) (ha2 : 0 < a2) (ha3 : 0 < a3) (ha4 : 0 < a4)
    (eAs : As = a2 + a3 + a4) (eDs : Ds = d2 + d3 + d4) :
    d2 ^ 2 / a2 + d3 ^ 2 / a3 + d4 ^ 2 / a4 - Ds ^ 2 / As = a2 * (d2 / a2 - Ds / As) ^ 2 + a3 * (d3 / a3 - Ds / As) ^ 2 + a4 * (d4 / a4 - Ds / As) ^ 2 := by
  subst eDs eAs
  field_simp
  ring

end GibbsEnergyOfSolidSiliconWith
